import Mathlib

/-!
# Error and amplification in a two-colour pyrometer

A two-colour pyrometer views an opaque spot at absolute temperature t. Its channels respond linearly at wavelengths la and la+d, receive no stray radiation, and have effective emissivities q₁, q₂ (emissivity × window transmission × gain). The ratio reading Tᵣ assumes q₁ = q₂. Radiance at wavelength λ takes Wien's form, proportional to exp(−cc/(λt))/λ⁵, with cc the second radiation constant. Define the effective wavelength Λ = la(la+d)/d, amplification factor A = (la+d)/d, mismatch δ = ln(q₁/q₂), and th = Λtδ/cc. Then 1/t − 1/Tᵣ = Λδ/cc.

In the mismatch-derivative theorem, a is Λ and x is δ. In the intercept theorem, a and b are the reciprocal brightness temperatures at la and la+d. The last three theorems concern Planck's law: there x = cc/(λt), and f(x) = x/(1−exp(−x)) enters the derivative of the logarithmic radiance ratio with respect to 1/t.
-/

open Real

namespace ErrorAndAmplificationInATwo

/-- The difference of the reciprocal channel wavelengths, 1/la − 1/(la+d), is the reciprocal of the effective wavelength Λ = la(la+d)/d. -/
theorem reciprocal_wavelength_difference_eq_reciprocal_effective_wavelength (la d : ℝ) (hla : 0 < la) (hd : 0 < d) :
    1 / la - 1 / (la + d) = 1 / (la * (la + d) / d) := by
  field_simp
  ring

/-- For th ≠ 1, the ratio reading t/(1 − th) differs from the true temperature t by t·th/(1 − th). -/
theorem ratio_reading_minus_true_temperature (t th : ℝ) (ht : 0 < t) (hne : 1 - th ≠ 0) :
    t / (1 - th) - t = t * th / (1 - th) := by
  field_simp
  ring

/-- The derivative of the ratio reading 1/(1/t − a·x/cc) with respect to the mismatch x, taken at x = 0, is a·t²/cc, where a is the effective wavelength. -/
theorem mismatch_derivative_of_ratio_reading_at_zero (cc t a : ℝ) (hcc : 0 < cc) (ht : 0 < t) (ha : 0 < a) (hne : 1 / t - a * 0 / cc ≠ 0) :
    deriv (fun x ↦ 1 / (1 / t - a * x / cc)) 0 = a * t ^ 2 / cc := by
  have hder : HasDerivAt (fun x ↦ 1 / (1 / t - a * x / cc)) _ 0 :=
    (hasDerivAt_const _ 1).fun_div ((((hasDerivAt_id' _).const_mul a).div_const cc).const_sub (1 / t)) (by positivity)
  rw [hder.deriv]
  simp
  ring

/-- In the Wien form, the logarithmic temperature sensitivity of the radiance at wavelength la, that is, t times the derivative of its logarithm with respect to t, is cc/(la·t). -/
theorem single_channel_log_temperature_sensitivity (la cc t : ℝ) (hla : 0 < la) (hcc : 0 < cc) (ht : 0 < t) :
    t * deriv (fun t ↦ log (1 / la ^ 5 * exp ((-cc) / (la * t)))) t = cc / (la * t) := by
  have hder : HasDerivAt (fun t ↦ log (1 / la ^ 5 * exp ((-cc) / (la * t)))) _ t :=
    (((hasDerivAt_const _ (-cc)).fun_div ((hasDerivAt_id' _).const_mul la) (by positivity)).exp.const_mul (1 / la ^ 5)).log (by positivity)
  rw [hder.deriv]
  field_simp
  ring

/-- The logarithmic temperature sensitivity of the ratio of the Wien exponentials at la and la+d equals the single-channel value cc/(la·t) divided by the amplification factor A = (la+d)/d. -/
theorem ratio_sensitivity_eq_single_channel_sensitivity_div_amplification (la d cc t : ℝ) (hla : 0 < la) (hd : 0 < d) (hcc : 0 < cc) (ht : 0 < t) :
    t * deriv (fun t ↦ log (exp ((-cc) / (la * t)) / exp ((-cc) / ((la + d) * t)))) t = cc / (la * t) / ((la + d) / d) := by
  have hder : HasDerivAt (fun t ↦ log (exp ((-cc) / (la * t)) / exp ((-cc) / ((la + d) * t)))) _ t :=
    (((hasDerivAt_const _ (-cc)).fun_div ((hasDerivAt_id' _).const_mul la) (by positivity)).exp.fun_div ((hasDerivAt_const _ (-cc)).fun_div ((hasDerivAt_id' _).const_mul (la + d)) (by positivity)).exp (by positivity)).log (by positivity)
  rw [hder.deriv]
  field_simp
  ring

/-- The straight line through the reciprocal brightness temperatures a at wavelength la and b at wavelength la+d has the intercept A·a − (A − 1)·b at zero wavelength, with A = (la+d)/d. -/
theorem intercept_of_reciprocal_brightness_temperatures (la d a b : ℝ) (hla : 0 < la) (hd : 0 < d) (ha : 0 < a) (hb : 0 < b) :
    a - la * (b - a) / d = (la + d) / d * a - ((la + d) / d - 1) * b := by
  field_simp
  ring

/-- For x > 0, the function f(x) = x/(1 − exp(−x)) has the derivative f′(x) = (1 − (1 + x)·exp(−x))/(1 − exp(−x))². -/
theorem planck_factor_derivative (x : ℝ) (hx : 0 < x) (hne : 1 - exp (-x) ≠ 0) (hne1 : (1 - exp (-x)) ^ 2 ≠ 0) :
    deriv (fun x ↦ x / (1 - exp (-x))) x = (1 - (1 + x) * exp (-x)) / (1 - exp (-x)) ^ 2 := by
  have hder : HasDerivAt (fun x ↦ x / (1 - exp (-x))) _ x :=
    (hasDerivAt_id' _).fun_div ((hasDerivAt_id' _).fun_neg.exp.const_sub 1) hne
  rw [hder.deriv]
  ring

/-- For x > 0, the function f(x) = x/(1 − exp(−x)) satisfies 1 − f′(x) = exp(−x)·(x − 1 + exp(−x))/(1 − exp(−x))². -/
theorem one_minus_planck_factor_derivative (x : ℝ) (hx : 0 < x) (hne : 1 - exp (-x) ≠ 0) (hne1 : (1 - exp (-x)) ^ 2 ≠ 0) :
    1 - deriv (fun x ↦ x / (1 - exp (-x))) x = exp (-x) * (x - 1 + exp (-x)) / (1 - exp (-x)) ^ 2 := by
  have hder : HasDerivAt (fun x ↦ x / (1 - exp (-x))) _ x :=
    (hasDerivAt_id' _).fun_div ((hasDerivAt_id' _).fun_neg.exp.const_sub 1) hne
  rw [hder.deriv]
  field_simp
  ring

/-- For x > 0, the term (1 + x)·exp(−x) in the numerator of f′(x) has the derivative −x·exp(−x). -/
theorem derivative_of_one_add_mul_exp_neg (x : ℝ) (hx : 0 < x) :
    deriv (fun x ↦ (1 + x) * exp (-x)) x = (-x) * exp (-x) := by
  have hder : HasDerivAt (fun x ↦ (1 + x) * exp (-x)) _ x :=
    ((hasDerivAt_id' _).const_add 1).fun_mul (hasDerivAt_id' _).fun_neg.exp
  rw [hder.deriv]
  ring

end ErrorAndAmplificationInATwo
